import Mathlib

/-!
# Sidewall thinning of a nanowire by diffusing holes: two algebraic steps

In a model of metal-assisted etching, a catalyst film sinks at constant speed into silicon, leaving a circular wire in its opening. Holes diffuse up the thin, slender, field-free wire and dissolve its sidewall at a rate proportional to their density. The profile is stationary as seen from the catalyst, and carriage of holes by the moving solid is neglected.

Here r0 is the wire radius at the catalyst and b is the final loss of radius, so the radius far above is R∞ = r0 − b. With R the radius at height z above the catalyst, u = √(R/r0) and a = √(R∞/r0). The profile obeys dz/λ = −2u² du/(u² − a²), where λ is the hole diffusion length at radius r0. The theorems are algebraic identities used for the removed cross-section and for integrating this profile equation.
-/

open Real

namespace SidewallThinningOfANanowireBy

/-- The area of the ring between radii r0 and r0 − b, divided by π, equals its small-loss value 2·r0·b times the factor 1 − b/(2·r0), for positive r0 and b. -/
theorem removed_ring_area_eq_small_loss_area_times_factor (r0 b : ℝ) (hr0 : 0 < r0) (hb : 0 < b) :
    r0 ^ 2 - (r0 - b) ^ 2 = 2 * r0 * b * (1 - b / (2 * r0)) := by
  field_simp
  ring

/-- For positive u and a with u ≠ a, the integrand 2u²/(u² − a²) of the wire's profile equation splits into the partial fractions 2 + a/(u − a) − a/(u + a). -/
theorem profile_integrand_partial_fractions (u a : ℝ) (hu : 0 < u) (ha : 0 < a) (hne : u ^ 2 - a ^ 2 ≠ 0) (hne1 : u - a ≠ 0) :
    2 * u ^ 2 / (u ^ 2 - a ^ 2) = 2 + a / (u - a) - a / (u + a) := by
  field_simp
  ring

end SidewallThinningOfANanowireBy
